import Mathlib

/-!
# Bose occupation statistics and the first-order correction from a finite molecular reservoir

Non-interacting bosons in the grand canonical ensemble have geometrically distributed occupations, P(n) = (1 − x)xⁿ, with mean a and x = a/(a + 1); s is the argument of the generating function ⟨sⁿ⟩.

Cavity photons in thermal equilibrium exchange excitations with M independent molecules, conserving photons plus excited molecules. Here p is the excited fraction of molecules, M_eff = Mp(1 − p), z is the fugacity, and d is the total photon number minus its grand canonical mean. To first order in 1/M, adding a photon changes the logarithm of the reservoir weight by ln z − (d + p)/M_eff. The mean ⟨O⟩ of a function of the ground-mode occupation then shifts from its grand canonical value by −(D²⟨O⟩ − (1 − 2p)D⟨O⟩)/(2M_eff), where D = z ∂/∂z = a(a + 1) ∂/∂a and a is the ground mode's grand canonical mean occupation.
-/

open Real

namespace BoseOccupationStatisticsAndTheFirst

/-- For mean occupation a > 0, s > 0 and nonzero denominators, the generating function (1 − x)/(1 − sx) with x = a/(a + 1) equals 1/(1 + a(1 − s)). -/
theorem generating_function_in_terms_of_mean_occupation (a s : ℝ) (ha : 0 < a) (hs : 0 < s) (hne : 1 - s * a / (a + 1) ≠ 0)
    (hne1 : 1 + a * (1 - s) ≠ 0) :
    (1 - a / (a + 1)) / (1 - s * a / (a + 1)) = 1 / (1 + a * (1 - s)) := by
  grind

/-- For d > 0 and p > 0, the quadratic (d² − (1 − 2p)d)/2, which multiplies −1/M_eff in the logarithm of the reservoir weight, increases by d + p when one photon is added, d → d + 1. -/
theorem increment_of_quadratic_term_in_log_reservoir_weight (d p : ℝ) (hd : 0 < d) (hp : 0 < p) :
    ((d + 1) ^ 2 - (1 - 2 * p) * (d + 1) - (d ^ 2 - (1 - 2 * p) * d)) / 2 = d + p := by
  ring

/-- For a > 0 and p > 0, with Da = a(a + 1) and D²a = a(a + 1) ∂[a(a + 1)]/∂a, the expression (D²a − (1 − 2p)Da)/(2a) equals (a + 1)(a + p). This expression is the coefficient of −1/M_eff in the relative shift of the mean ground-mode occupation. -/
theorem first_order_coefficient_of_mean_ground_occupation (a p : ℝ) (ha : 0 < a) (hp : 0 < p) :
    (a * (a + 1) * deriv (fun a ↦ a * (a + 1)) a - (1 - 2 * p) * a * (a + 1)) / (2 * a) = (a + 1) * (a + p) := by
  have hder : HasDerivAt (fun a ↦ a * (a + 1)) _ a :=
    (hasDerivAt_id' _).fun_mul ((hasDerivAt_id' _).add_const 1)
  rw [hder.deriv]
  field_simp
  ring

end BoseOccupationStatisticsAndTheFirst
